import Mathlib

/-!
# Gallium fraction in a silicon target milled by gallium ions

A flat silicon target, initially free of gallium, is milled by a uniform gallium beam. Every ion stays in the target until sputtered. Each ion sputters on average 1 + a atoms of both kinds, with a > 0 constant, in proportion to the surface composition. The stopping distribution keeps its form relative to the receding surface, and target atoms keep their order in depth.

P is the probability that an ion stops between the surface and the present depth of a thin slab of material, and P0 is the same probability for the slab's initial depth. xpath is the slab's gallium fraction, gallium atoms divided by all atoms.

The steady profile has P0 = 1. For it, the stopping distribution is taken as P = 1 − (1 + u)·exp(−u), where u is the depth divided by half the mean stopping depth, both counted in atoms per area.
-/

open Real

namespace GalliumFractionInASiliconTarget

/-- The gallium fraction (P0 − P)/(1 + a − P) of a slab moving toward the surface satisfies the differential equation dx/dP = −(1 − x)/(1 + a − P). -/
theorem deriv_slab_gallium_fraction_wrt_stopping_probability (a P P0 xpath : ℝ) (ha : 0 < a) (hP : 0 < P) (hP0 : 0 < P0) (hne : 1 + a - P ≠ 0)
    (expath : xpath = (P0 - P) / (1 + a - P)) :
    deriv (fun P ↦ (P0 - P) / (1 + a - P)) P = (-(1 - xpath)) / (1 + a - P) := by
  subst expath
  have hder : HasDerivAt (fun P ↦ (P0 - P) / (1 + a - P)) _ P :=
    ((hasDerivAt_id' _).const_sub P0).fun_div ((hasDerivAt_id' _).const_sub (1 + a)) hne
  rw [hder.deriv]
  field_simp
  ring

/-- At the surface, u = 0, the steady gallium profile (1 − P)/(1 + a − P) for the chosen stopping distribution has the value 1/(1 + a), the reciprocal of the total sputtering yield. -/
theorem steady_gallium_profile_at_surface (a : ℝ) (ha : 0 < a) (hne : 1 + a - (1 - (1 + 0) * exp (-0)) ≠ 0) :
    (1 - (1 - (1 + 0) * exp (-0))) / (1 + a - (1 - (1 + 0) * exp (-0))) = 1 / (1 + a) := by
  norm_num

end GalliumFractionInASiliconTarget
